import Mathlib

/-!
# Driven transmon with loss: level shifts and two-level amplitudes

A transmon with charging energy E_C is modelled as an oscillator whose quartic term −(E_C/12)(a+a†)⁴ is replaced by its diagonal part −(E_C/12)(6p²+6p+3). Here p is the level number (eigenvalue of a†a), treated as real.

A constant resonant drive with Rabi frequency Ω acts from time t = 0 in the rotating-wave approximation, and level |1⟩ decays at rate κ. Truncated to two levels, the unnormalised rotating-frame state with no quantum lost is xx|0⟩ − i·yy|1⟩. The dimensionless time is th = Ωt/2, the dimensionless loss rate is et = κ/Ω, and ww = √(1−et²/4) is the oscillation frequency with respect to th. The amplitudes checked against the truncated equations of motion are

xx = exp(−et·th/2)·[cos(ww·th) + et·sin(ww·th)/(2·ww)],
yy = exp(−et·th/2)·sin(ww·th)/ww.
-/

open Real

namespace DrivenTransmonWithLossLevelShifts

/-- In units of E_C, the diagonal quartic term −(6p² + 6p + 3)/12 equals the sum of the anharmonic term −p(p − 1)/2, the linear term −p and the constant −1/4. -/
theorem diagonal_quartic_term_decomposition (p : ℝ) :
    (-(6 * p ^ 2 + 6 * p + 3)) / 12 = (-p) * (p - 1) / 2 - p - 1 / 4 := by
  ring

/-- For th > 0, et > 0 and ww real and nonzero, the closed-form ground-state amplitude xx has the derivative −yy with respect to th. -/
theorem ground_amplitude_satisfies_equation_of_motion (th et ww yy : ℝ) (hth : 0 < th) (het : 0 < et) (hne : ww ≠ 0)
    (hne1 : 2 * √(1 - et ^ 2 / 4) ≠ 0) (eww : ww = √(1 - et ^ 2 / 4))
    (eyy : yy = exp ((-et) * th / 2) * sin (ww * th) / ww) :
    deriv (fun th ↦ exp ((-et) * th / 2) * (cos (√(1 - et ^ 2 / 4) * th) + et * sin (√(1 - et ^ 2 / 4) * th) / (2 * √(1 - et ^ 2 / 4)))) th = -yy := by
  subst eyy eww
  have hder : HasDerivAt (fun th ↦ exp ((-et) * th / 2) * (cos (√(1 - et ^ 2 / 4) * th) + et * sin (√(1 - et ^ 2 / 4) * th) / (2 * √(1 - et ^ 2 / 4)))) _ th :=
    (((hasDerivAt_id' _).const_mul (-et)).div_const 2).exp.fun_mul (((hasDerivAt_id' _).const_mul (√(1 - et ^ 2 / 4))).cos.fun_add ((((hasDerivAt_id' _).const_mul (√(1 - et ^ 2 / 4))).sin.const_mul et).div_const (2 * √(1 - et ^ 2 / 4))))
  rw [hder.deriv]
  grind

/-- For th > 0, et > 0 and ww real and nonzero, the closed-form amplitude yy, the coefficient of −i|1⟩, has the derivative xx − et·yy with respect to th. -/
theorem excited_amplitude_satisfies_equation_of_motion (th et ww xx yy : ℝ) (hth : 0 < th) (het : 0 < et) (hne : 2 * ww ≠ 0) (hne1 : ww ≠ 0)
    (hne2 : √(1 - et ^ 2 / 4) ≠ 0) (eww : ww = √(1 - et ^ 2 / 4))
    (exx : xx = exp ((-et) * th / 2) * (cos (ww * th) + et * sin (ww * th) / (2 * ww)))
    (eyy : yy = exp ((-et) * th / 2) * sin (ww * th) / ww) :
    deriv (fun th ↦ exp ((-et) * th / 2) * sin (√(1 - et ^ 2 / 4) * th) / √(1 - et ^ 2 / 4)) th = xx - et * yy := by
  subst eyy exx eww
  have hder : HasDerivAt (fun th ↦ exp ((-et) * th / 2) * sin (√(1 - et ^ 2 / 4) * th) / √(1 - et ^ 2 / 4)) _ th :=
    ((((hasDerivAt_id' _).const_mul (-et)).div_const 2).exp.fun_mul ((hasDerivAt_id' _).const_mul (√(1 - et ^ 2 / 4))).sin).div_const (√(1 - et ^ 2 / 4))
  rw [hder.deriv]
  grind

end DrivenTransmonWithLossLevelShifts
